import Mathlib

/-!
# Reset noise variance of a pixel in soft and hard reset

A photodiode node of capacitance C is reset through a transistor in weak inversion, at constant temperature T and constant gate and drain voltages. Electron crossings are independent Poisson events, voltage deviations are small compared with U = kT/q (q the elementary charge), and photocurrent and dark current are omitted. The voltage variance σ² then obeys dσ²/dt = −2I_f σ²/(CU) + q(I_f + I_r)/C², with forward current I_f and reverse current I_r.

In the theorems, tv is the time since the reset began, w = kT/C, v0 is the initial variance, and tau = CU/I_f with I_f taken at time zero; all four are positive. In soft reset I_r = 0, I_f = CU/(tv + tau), and the variance is vs. In hard reset I_r = I_f = CU/tau is constant, and the variance is vh.
-/

open Real

namespace ResetNoiseVarianceOfAPixel

/-- The soft-reset variance vs = (w/2)(1 − ρ²) + v0·ρ², with ρ = tau/(tv + tau), has the time derivative (2/(tv + tau))·(w/2 − vs). It thus relaxes toward w/2 = kT/(2C) at the rate 2/(tv + tau). -/
theorem soft_reset_variance_satisfies_rate_equation (tv tau w v0 vs : ℝ) (htv : 0 < tv) (htau : 0 < tau) (hw : 0 < w) (hv0 : 0 < v0)
    (evs : vs = w / 2 * (1 - (tau / (tv + tau)) ^ 2) + v0 * (tau / (tv + tau)) ^ 2) :
    deriv (fun tv ↦ w / 2 * (1 - (tau / (tv + tau)) ^ 2) + v0 * (tau / (tv + tau)) ^ 2) tv = 2 / (tv + tau) * (w / 2 - vs) := by
  subst evs
  have hder : HasDerivAt (fun tv ↦ w / 2 * (1 - (tau / (tv + tau)) ^ 2) + v0 * (tau / (tv + tau)) ^ 2) _ tv :=
    (((((hasDerivAt_const _ tau).fun_div ((hasDerivAt_id' _).add_const tau) (by positivity)).fun_pow 2).const_sub 1).const_mul (w / 2)).fun_add ((((hasDerivAt_const _ tau).fun_div ((hasDerivAt_id' _).add_const tau) (by positivity)).fun_pow 2).const_mul v0)
  rw [hder.deriv]
  grind

/-- The hard-reset variance vh = w + (v0 − w)·exp(−2·tv/tau) has the time derivative (2/tau)·(w − vh). It thus relaxes toward w = kT/C at the constant rate 2/tau. -/
theorem hard_reset_variance_satisfies_rate_equation (tv tau w v0 vh : ℝ) (htv : 0 < tv) (htau : 0 < tau) (hw : 0 < w) (hv0 : 0 < v0)
    (evh : vh = w + (v0 - w) * exp ((-2) * tv / tau)) :
    deriv (fun tv ↦ w + (v0 - w) * exp ((-2) * tv / tau)) tv = 2 / tau * (w - vh) := by
  subst evh
  have hder : HasDerivAt (fun tv ↦ w + (v0 - w) * exp ((-2) * tv / tau)) _ tv :=
    ((((hasDerivAt_id' _).const_mul (-2)).div_const tau).exp.const_mul (v0 - w)).const_add w
  rw [hder.deriv]
  ring

end ResetNoiseVarianceOfAPixel
